import Mathlib

/-!
# Self-weight bending of a silicon wafer on an edge ring

A horizontal silicon wafer of uniform thickness rests on a ring at its rim and bends under its own weight. The ring fixes the height of the rim and exerts no bending moment. The wafer is treated as a thin, isotropic, linearly elastic plate with small deflections.

Here a is the wafer radius, q the weight per unit area, Df the bending stiffness and v Poisson's ratio. The symbol u is the square of the ratio r/a, where r is the distance from the wafer axis. The symbols sr and st are the radial and tangential bending stresses on the lower face, each divided by the bending stress at the centre of that face, with tension positive.
-/

open Real

namespace SelfWeightBendingOfASilicon

/-- At r = 0, the deflection profile q(a² − r²)[(5 + v)a²/(1 + v) − r²]/(64 Df) gives a central sag of (5 + v)qa⁴/[64(1 + v)Df]. -/
theorem central_sag_from_deflection_profile (a q Df v : ℝ) (ha : 0 < a) (hq : 0 < q) (hDf : 0 < Df) (hv : 0 < v) :
    q * (a ^ 2 - 0 ^ 2) * ((5 + v) * a ^ 2 / (1 + v) - 0 ^ 2) / (64 * Df) = (5 + v) * q * a ^ 4 / (64 * (1 + v) * Df) := by
  field_simp
  ring

/-- For the given radial and tangential stresses, their mean plus √2 times half their difference (tangential minus radial) equals 1 − cu, where c = [2(1 + v) − √2(1 − v)]/(3 + v). -/
theorem mean_stress_add_sqrt_two_mul_half_difference (u v sr st : ℝ) (hu : 0 < u) (hv : 0 < v) (esr : sr = 1 - u)
    (est : st = 1 - (1 + 3 * v) * u / (3 + v)) :
    (sr + st) / 2 + √2 * (st - sr) / 2 = 1 - u * (2 * (1 + v) - √2 * (1 - v)) / (3 + v) := by
  subst est esr
  field_simp
  ring

end SelfWeightBendingOfASilicon
